import Mathlib

/-!
# Band offset at a metal–oxide contact with interface states

A metal touches a model oxide. Interface states of constant density Ds per area and energy form a sheet at distance ws from the metal, in equilibrium with it. The layer between is charge-free, with absolute permittivity es; beyond the sheet there is no field. qs is the elementary charge, PM the metal's work function, Xs the oxide's electron affinity, and PC the depth of the sheet's charge neutrality level below the local vacuum level. These quantities are positive. Taken as premises, with a small thermal correction neglected, are the pinning factor Ss = 1/(1 + qs²·Ds·ws/es) and the electron offset phis = Ss·(PM − PC) + PC − Xs, the height of the oxide's conduction edge above the Fermi level E_F. The variable u = (E − E_F)/(k_B·T) is the reduced energy of a state of energy E at temperature T.
-/

open Real

namespace BandOffsetAtAMetalOxide

/-- The derivative of −ln(1 + exp(−u)) with respect to the reduced energy u is the Fermi function 1/(1 + exp(u)). -/
theorem fermi_function_antiderivative (u : ℝ) :
    deriv (fun u ↦ -log (1 + exp (-u))) u = 1 / (1 + exp u) := by
  have hder : HasDerivAt (fun u ↦ -log (1 + exp (-u))) _ u :=
    (((hasDerivAt_id' _).fun_neg.exp.const_add 1).log (by positivity)).fun_neg
  rw [hder.deriv]
  simp only [Real.exp_add, Real.exp_sub, Real.exp_neg]
  field_simp
  ring

/-- The electron offset is the mean of the unpinned offset PM − Xs and the pinned offset PC − Xs, with weights Ss and 1 − Ss respectively. -/
theorem offset_is_weighted_mean_of_unpinned_and_pinned_offsets (qs Ds ws es PM PC Xs Ss phis : ℝ) (hqs : 0 < qs) (hDs : 0 < Ds) (hws : 0 < ws)
    (hes : 0 < es) (hPM : 0 < PM) (hPC : 0 < PC) (hXs : 0 < Xs)
    (eSs : Ss = 1 / (1 + qs ^ 2 * Ds * ws / es)) (ephis : phis = Ss * (PM - PC) + PC - Xs) :
    phis = Ss * (PM - Xs) + (1 - Ss) * (PC - Xs) := by
  subst ephis eSs
  ring

/-- With the other parameters fixed, the derivative of the electron offset with respect to the metal's work function PM is the pinning factor Ss. -/
theorem offset_slope_in_work_function_eq_pinning_factor (qs Ds ws es PM PC Xs Ss : ℝ) (hqs : 0 < qs) (hDs : 0 < Ds) (hws : 0 < ws) (hes : 0 < es)
    (hPM : 0 < PM) (hPC : 0 < PC) (hXs : 0 < Xs) (eSs : Ss = 1 / (1 + qs ^ 2 * Ds * ws / es)) :
    deriv (fun PM ↦ 1 / (1 + qs ^ 2 * Ds * ws / es) * (PM - PC) + PC - Xs) PM = Ss := by
  subst eSs
  have hder : HasDerivAt (fun PM ↦ 1 / (1 + qs ^ 2 * Ds * ws / es) * (PM - PC) + PC - Xs) _ PM :=
    ((((hasDerivAt_id' _).sub_const PC).const_mul (1 / (1 + qs ^ 2 * Ds * ws / es))).add_const PC).sub_const Xs
  rw [hder.deriv]
  ring

/-- For Ss ≠ 1, the depth of the neutrality level follows from the electron offset as PC = (phis + Xs − Ss·PM)/(1 − Ss). -/
theorem neutrality_depth_from_offset (qs Ds ws es PM PC Xs Ss phis : ℝ) (hqs : 0 < qs) (hDs : 0 < Ds) (hws : 0 < ws)
    (hes : 0 < es) (hPM : 0 < PM) (hPC : 0 < PC) (hXs : 0 < Xs) (hne : 1 - Ss ≠ 0)
    (eSs : Ss = 1 / (1 + qs ^ 2 * Ds * ws / es)) (ephis : phis = Ss * (PM - PC) + PC - Xs) :
    (phis + Xs - Ss * PM) / (1 - Ss) = PC := by
  subst ephis eSs
  field_simp
  ring

/-- With the other parameters fixed, the derivative of the electron offset with respect to the depth PC of the neutrality level is 1 − Ss. -/
theorem offset_slope_in_neutrality_depth_eq_one_sub_pinning_factor (qs Ds ws es PM PC Xs Ss : ℝ) (hqs : 0 < qs) (hDs : 0 < Ds) (hws : 0 < ws) (hes : 0 < es)
    (hPM : 0 < PM) (hPC : 0 < PC) (hXs : 0 < Xs) (eSs : Ss = 1 / (1 + qs ^ 2 * Ds * ws / es)) :
    deriv (fun PC ↦ 1 / (1 + qs ^ 2 * Ds * ws / es) * (PM - PC) + PC - Xs) PC = 1 - Ss := by
  subst eSs
  have hder : HasDerivAt (fun PC ↦ 1 / (1 + qs ^ 2 * Ds * ws / es) * (PM - PC) + PC - Xs) _ PC :=
    ((((hasDerivAt_id' _).const_sub PM).const_mul (1 / (1 + qs ^ 2 * Ds * ws / es))).fun_add (hasDerivAt_id' _)).sub_const Xs
  rw [hder.deriv]
  ring

end BandOffsetAtAMetalOxide
